import Mathlib

/-!
# Vacancy passage between two neighbour sites of a donor

In a diamond lattice, a vacancy moves between two first-neighbour sites of a fixed donor by way of a second-, a third- and another second-neighbour site. It jumps at constant rates, never leaves this path, and rarely occupies the intermediate sites.

In the first theorem, g12 is the jump rate from a first-neighbour site to the adjacent second-neighbour site, y the total jump rate out of a second-neighbour site, and x the smaller of the two decay rates of the occupation difference between the two sides.

In the second theorem, be is 1/(k_B T), and y and z are the saddle energies between first and second and between second and third neighbours, measured from the vacancy's energy at a first-neighbour site. All jumps share one prefactor; it and the energies are independent of temperature. The passage rate divided by this prefactor is 1/(2(exp(be·y) + exp(be·z))).
-/

open Real

namespace VacancyPassageBetweenTwoNeighbourSites

/-- Comparing the ratio g12/y with the weight of the fast mode, (g12 − x)/(y + g12 − 2x), by cross-multiplication gives the difference (g12 − x)² + x(y − x). -/
theorem fast_mode_weight_cross_difference (g12 x y : ℝ) (hg12 : 0 < g12) (hx : 0 < x) (hy : 0 < y) :
    g12 * (y + g12 - 2 * x) - y * (g12 - x) = (g12 - x) ^ 2 + x * (y - x) := by
  ring

/-- The activation energy, which is the negative derivative of the logarithm of the passage rate with respect to be, equals the mean of the two saddle energies y and z with weights exp(be·y) and exp(be·z). -/
theorem activation_energy_eq_weighted_mean_of_saddle_energies (y z be : ℝ) (hy : 0 < y) (hz : 0 < z) (hbe : 0 < be) :
    -deriv (fun be ↦ log (1 / (2 * (exp (be * y) + exp (be * z))))) be = (y * exp (be * y) + z * exp (be * z)) / (exp (be * y) + exp (be * z)) := by
  have hder : HasDerivAt (fun be ↦ log (1 / (2 * (exp (be * y) + exp (be * z))))) _ be :=
    ((hasDerivAt_const _ 1).fun_div ((((hasDerivAt_id' _).mul_const y).exp.fun_add ((hasDerivAt_id' _).mul_const z).exp).const_mul 2) (by positivity)).log (by positivity)
  rw [hder.deriv]
  field_simp
  ring

end VacancyPassageBetweenTwoNeighbourSites
